import Mathlib

/-!
# Pitch walk of spacer-defined fins

Parallel mandrels of equal width m repeat with pitch p. Each carries a spacer of width s on both side walls, and facing spacers of neighbouring mandrels are separated by a gap. The mandrels are removed, and each spacer masks the etch of one fin, which is centred on its spacer. With the centre of one mandrel at 0, its two fins are centred at −m/2 − s/2 and m/2 + s/2, and the next fin to the right at p − m/2 − s/2. The pitch walk wcom is the centre-to-centre distance of the two fins across the mandrel minus that of the two fins across the gap. The lengths p, m and s are positive.
-/

open Real

namespace PitchWalkOfSpacerDefinedFins

/-- The pitch walk equals twice the sum of mandrel width and spacer width, minus the mandrel pitch. -/
theorem pitch_walk_eq_twice_mandrel_plus_spacer_sub_pitch (p m s wcom : ℝ) (hp : 0 < p) (hm : 0 < m) (hs : 0 < s)
    (ewcom : wcom = m / 2 + s / 2 - ((-m) / 2 - s / 2) - (p - m / 2 - s / 2 - (m / 2 + s / 2))) :
    wcom = 2 * (m + s) - p := by
  subst ewcom
  ring

/-- The pitch walk equals the width m of the space left by a removed mandrel minus the width p − m − 2s of the gap between facing spacers. -/
theorem pitch_walk_eq_mandrel_space_sub_gap (p m s wcom : ℝ) (hp : 0 < p) (hm : 0 < m) (hs : 0 < s)
    (ewcom : wcom = m / 2 + s / 2 - ((-m) / 2 - s / 2) - (p - m / 2 - s / 2 - (m / 2 + s / 2))) :
    wcom = m - (p - m - 2 * s) := by
  subst ewcom
  ring

end PitchWalkOfSpacerDefinedFins
